# Secular determinant and Green's matrix of a uniform open chain with nonzero hopping, in Chebyshev polynomials

Q: I attach a finite, non-interacting tight-binding chain to an impurity orbital through its first site, with coupling $v$. Eliminating the chain leaves a self-energy $|v|^2 G_{00}(z)$ on the orbital, so I need the corner entry of $G=(z-H)^{-1}$ at every energy $z$. What replaces the matrix inversion?

A: For a uniform chain, a ratio of two polynomials. Count the $N$ sites from $0$ to $N-1$, let the hopping between nearest neighbours be the same $t\neq 0$ everywhere, take the common on-site energy as zero, and put $x=z/(2t)$. Then

$$\det(z-H)=t^N U_N(x),\qquad G_{00}=\frac{U_{N-1}(x)}{t\,U_N(x)},$$

the second for $N\ge 1$ and wherever the determinant is nonzero. Here $U_m$ is the Chebyshev polynomial of the second kind, fixed by $U_{-1}=0$, $U_0=1$ and $U_{m+1}=2xU_m-U_{m-1}$. In Lean it is `chebU x m`, with $m$ any integer.

```lean
import Mathlib

open Polynomial

namespace OpenChainGreen

noncomputable section

/-- The Chebyshev polynomial of the second kind `U_m`, with integer index, evaluated at `x`. -/
def chebU (x : ℂ) (m : ℤ) : ℂ := (Chebyshev.U ℂ m).eval x
```

Q: Is the matrix in the file really my Hamiltonian?

A: It is if your chain is uniform with zero on-site energy, and its hopping is real and enters with a plus sign. `chain t N` has $t$ between nearest neighbours and zero elsewhere, diagonal included. For non-real $t$ both directions carry the same $t$, not $t$ and $t^*$, so from two sites on the matrix is symmetric but not Hermitian. The theorems still hold there, but they don't describe a Peierls phase. `secular t z N` is $z-H$, with $z$ any complex number.

```lean
/-- Matrix of the uniform open chain of `N` sites: zero on the diagonal and the same `t` in both
directions between nearest neighbours. For real `t` it is a Hermitian Hamiltonian. -/
def chain (t : ℂ) (N : ℕ) : Matrix (Fin N) (Fin N) ℂ :=
  Matrix.of fun i j => if i.val + 1 = j.val ∨ j.val + 1 = i.val then t else 0

/-- The secular matrix `z - H` of the open chain. -/
def secular (t z : ℂ) (N : ℕ) : Matrix (Fin N) (Fin N) ℂ := z • 1 - chain t N
```

Q: And where does the Green's matrix come from, if nothing is inverted?

A: From a guess that is then checked. With a source at site $k$, the response to its left should solve the homogeneous equation and vanish at the fictitious site $-1$; to its right it should vanish at site $N$. The candidates are $U_j$ and $U_{N-1-j}$. Joined at $k$, they give

$$P_{jk}=U_{\min(j,k)}\,U_{N-1-\max(j,k)},$$

which is `profile x N`.

```lean
/-- The matrix with entries `U_min(j,k) U_(N-1-max(j,k))` at `x`, sites being counted from 0. -/
def profile (x : ℂ) (N : ℕ) : Matrix (Fin N) (Fin N) ℂ :=
  Matrix.of fun j k => chebU x (min (j.val : ℤ) k.val) * chebU x (N - 1 - max (j.val : ℤ) k.val)
```

Q: What do you need to know about $U$ to check it?

A: The two starting values, the recurrence, and the addition formula $U_{a+b}=U_aU_b-U_{a-1}U_{b-1}$. The last goes by induction on $a$. At $a=0$ it reads $U_b=U_b$. For the step, apply the case $a$ to $b+1$:

$$U_{a+1+b}=U_aU_{b+1}-U_{a-1}U_b=U_a(2xU_b-U_{b-1})-U_{a-1}U_b=U_{a+1}U_b-U_aU_{b-1}.$$

`chebU_add` does the same: `ih (b + 1)` is the shifted case, two uses of `chebU_step` expand it, and `ring` collects terms.

```lean
lemma chebU_zero (x : ℂ) : chebU x 0 = 1 := by simp [chebU]

lemma chebU_neg_one (x : ℂ) : chebU x (-1) = 0 := by simp [chebU]

/-- The three-term recurrence `U_(m+1) = 2x U_m - U_(m-1)`. -/
theorem chebU_step (x : ℂ) (m : ℤ) :
    chebU x (m + 1) = 2 * x * chebU x m - chebU x (m - 1) := by
  have h := congrArg (eval x) (Chebyshev.U_add_two ℂ (m - 1))
  rw [show m - 1 + 2 = m + 1 by ring, show m - 1 + 1 = m by ring] at h
  simp only [eval_sub, eval_mul, eval_X, eval_ofNat] at h
  exact h

/-- Addition formula `U_(a+b) = U_a U_b - U_(a-1) U_(b-1)`, for natural `a` and integer `b`. -/
theorem chebU_add (x : ℂ) (a : ℕ) : ∀ b : ℤ,
    chebU x (a + b) = chebU x a * chebU x b - chebU x (a - 1) * chebU x (b - 1) := by
  induction a with
  | zero => intro b; simp [chebU_zero, chebU_neg_one]
  | succ a ih =>
    intro b
    have h := ih (b + 1)
    rw [show (a : ℤ) + (b + 1) = ((a + 1 : ℕ) : ℤ) + b by push_cast; ring,
      show b + 1 - 1 = b by ring] at h
    rw [h, show ((a + 1 : ℕ) : ℤ) - 1 = a by push_cast; ring,
      show ((a + 1 : ℕ) : ℤ) = a + 1 by push_cast; ring, chebU_step x a, chebU_step x b]
    ring
```

Q: The end sites have only one neighbour. Don't they need separate equations?

A: Not if the amplitude $f$ satisfies $f_{-1}=f_N=0$. The missing neighbour then contributes zero, and every row reads

$$\sum_j (z-H)_{ij}f_j=z f_i-t(f_{i+1}+f_{i-1}).$$

That is `secular_row`. Its proof sums the right and left hops separately, and in each sum the case of a missing neighbour is settled by the boundary value.

```lean
lemma secular_apply (t z : ℂ) (N : ℕ) (i j : Fin N) : secular t z N i j =
    if i.val = j.val then z else if i.val + 1 = j.val ∨ j.val + 1 = i.val then -t else 0 := by
  simp only [secular, chain, Matrix.sub_apply, Matrix.smul_apply, Matrix.one_apply,
    Matrix.of_apply, smul_eq_mul, Fin.ext_iff]
  split_ifs <;> first | omega | simp

/-- On amplitudes `f` that vanish on the two sites just outside the chain, `z - H` acts as
`z f_i - t (f_(i+1) + f_(i-1))` at every site, the ends included. -/
theorem secular_row (t z : ℂ) (N : ℕ) (f : ℤ → ℂ) (h0 : f (-1) = 0) (hN : f N = 0)
    (i : Fin N) : ∑ j : Fin N, secular t z N i j * f j.val
      = z * f i.val - t * (f (i.val + 1) + f (i.val - 1)) := by
  have hi := i.isLt
  -- hopping from the right neighbour
  have hR : ∑ j : Fin N, (if i.val + 1 = j.val then t * f j.val else 0)
      = t * f (i.val + 1) := by
    by_cases h : i.val + 1 < N
    · rw [Finset.sum_eq_single (⟨i.val + 1, h⟩ : Fin N)]
      · simp
      · intro j _ hj
        exact if_neg fun e => hj (Fin.ext e.symm)
      · intro h'
        exact absurd (Finset.mem_univ _) h'
    · rw [show (i.val : ℤ) + 1 = N by omega, hN, mul_zero]
      refine Finset.sum_eq_zero fun j _ => if_neg ?_
      have := j.isLt
      omega
  -- hopping from the left neighbour
  have hL : ∑ j : Fin N, (if j.val + 1 = i.val then t * f j.val else 0)
      = t * f (i.val - 1) := by
    by_cases h : i.val = 0
    · rw [show (i.val : ℤ) - 1 = -1 by omega, h0, mul_zero]
      exact Finset.sum_eq_zero fun j _ => if_neg (by omega)
    · have e : ((i.val - 1 : ℕ) : ℤ) = i.val - 1 := by omega
      rw [Finset.sum_eq_single (⟨i.val - 1, by omega⟩ : Fin N)]
      · rw [if_pos (show i.val - 1 + 1 = i.val by omega)]
        exact congrArg (fun m => t * f m) e
      · intro j _ hj
        refine if_neg fun e' => hj (Fin.ext ?_)
        show j.val = i.val - 1
        omega
      · intro h'
        exact absurd (Finset.mem_univ _) h'
  have key : ∀ j : Fin N, secular t z N i j * f j.val = (if i = j then z * f j.val else 0)
      - (if i.val + 1 = j.val then t * f j.val else 0)
      - (if j.val + 1 = i.val then t * f j.val else 0) := by
    intro j
    rw [secular_apply]
    simp only [Fin.ext_iff]
    split_ifs <;> first | omega | ring
  rw [Finset.sum_congr rfl fun j _ => key j, Finset.sum_sub_distrib, Finset.sum_sub_distrib,
    hR, hL, Finset.sum_ite_eq, if_pos (Finset.mem_univ i)]
  ring
```

Q: Then apply that to a column of $P$.

A: The column vanishes at $-1$ and at $N$, because each time a factor $U_{-1}$ appears. With $z=2tx$ there are three cases.

For $i<k$, row $i$ gives $t\,U_{N-1-k}(2xU_i-U_{i+1}-U_{i-1})=0$.

For $i>k$, it gives $t\,U_k(2xU_{N-1-i}-U_{N-2-i}-U_{N-i})=0$.

For $i=k$, the recurrence and then the addition formula with $a=i+1$, $b=N-1-i$ give

$$t(2xU_iU_{N-1-i}-U_iU_{N-2-i}-U_{i-1}U_{N-1-i})=t(U_{i+1}U_{N-1-i}-U_iU_{N-2-i})=t\,U_N.$$

Hence $(z-H)P=t\,U_N(x)\,\mathbb 1$. In Lean, `lt_trichotomy` makes the three cases, and each `linear_combination` names the multiples of the recurrence and the addition formula that close the case.

```lean
/-- At energy `z = 2tx` the product of `z - H` with the profile matrix is `t U_N(x)` times the
identity. -/
theorem secular_mul_profile (t x : ℂ) (N : ℕ) :
    secular t (2 * t * x) N * profile x N = (t * chebU x N) • 1 := by
  ext i k
  have hi := i.isLt
  have hk := k.isLt
  rw [Matrix.mul_apply]
  refine (secular_row t (2 * t * x) N
    (fun m => chebU x (min m k.val) * chebU x (N - 1 - max m k.val)) ?_ ?_ i).trans ?_
  · show chebU x (min (-1) (k.val : ℤ)) * _ = 0
    rw [min_eq_left (by omega), chebU_neg_one, zero_mul]
  · show _ * chebU x ((N : ℤ) - 1 - max (N : ℤ) k.val) = 0
    rw [show (N : ℤ) - 1 - max (N : ℤ) k.val = -1 by omega, chebU_neg_one, mul_zero]
  simp only [Matrix.smul_apply, Matrix.one_apply, smul_eq_mul]
  rcases lt_trichotomy i.val k.val with h | h | h
  · -- left of the source
    have hs := chebU_step x i.val
    rw [if_neg (fun e => by rw [e] at h; omega),
      show min (i.val : ℤ) k.val = i.val by omega, show max (i.val : ℤ) k.val = k.val by omega,
      show min ((i.val : ℤ) + 1) k.val = i.val + 1 by omega,
      show max ((i.val : ℤ) + 1) k.val = k.val by omega,
      show min ((i.val : ℤ) - 1) k.val = i.val - 1 by omega,
      show max ((i.val : ℤ) - 1) k.val = k.val by omega]
    linear_combination (-t * chebU x (N - 1 - k.val)) * hs
  · -- at the source the addition formula enters
    have hs := chebU_step x i.val
    have ha := chebU_add x (i.val + 1) (N - 1 - i.val)
    rw [show ((i.val + 1 : ℕ) : ℤ) + (N - 1 - i.val) = N by push_cast; ring,
      show ((i.val + 1 : ℕ) : ℤ) - 1 = i.val by push_cast; ring,
      show ((i.val + 1 : ℕ) : ℤ) = i.val + 1 by push_cast; ring,
      show (N : ℤ) - 1 - i.val - 1 = N - 1 - (i.val + 1) by ring] at ha
    rw [if_pos (Fin.ext h), show (k.val : ℤ) = i.val by omega, min_self, max_self,
      show min ((i.val : ℤ) + 1) i.val = i.val by omega,
      show max ((i.val : ℤ) + 1) i.val = i.val + 1 by omega,
      show min ((i.val : ℤ) - 1) i.val = i.val - 1 by omega,
      show max ((i.val : ℤ) - 1) i.val = i.val by omega]
    linear_combination (-t) * ha - t * chebU x (N - 1 - i.val) * hs
  · -- right of the source
    have hs := chebU_step x (N - 1 - i.val)
    rw [show (N : ℤ) - 1 - i.val + 1 = N - 1 - (i.val - 1) by ring,
      show (N : ℤ) - 1 - i.val - 1 = N - 1 - (i.val + 1) by ring] at hs
    rw [if_neg (fun e => by rw [e] at h; omega),
      show min (i.val : ℤ) k.val = k.val by omega, show max (i.val : ℤ) k.val = i.val by omega,
      show min ((i.val : ℤ) + 1) k.val = k.val by omega,
      show max ((i.val : ℤ) + 1) k.val = i.val + 1 by omega,
      show min ((i.val : ℤ) - 1) k.val = k.val by omega,
      show max ((i.val : ℤ) - 1) k.val = i.val - 1 by omega]
    linear_combination (-t * chebU x k.val) * hs
```

Q: Taking determinants of both sides would leave you with the unknown $\det P$. And at an eigenvalue you can't invert.

A: The proof turns on a device that avoids both problems, the adjugate. `Matrix.adjugate` is the transposed matrix of cofactors. It exists for every square matrix $A$, and $\operatorname{adj}(A)\,A=\det(A)\,\mathbb 1$ holds even when $A$ is singular. Take $A=z-H$ and multiply $AP=t\,U_N(x)\,\mathbb 1$ by $\operatorname{adj}(A)$ from the left:

$$\det(A)\,P=t\,U_N(x)\operatorname{adj}(A).$$

One entry is enough. For $N\ge1$ take row $N-1$, column $0$. There $P$ equals $U_0U_0=1$. The adjugate entry is $(-1)^{N-1}$ times the minor without row $0$ and column $N-1$. That minor is upper triangular with $-t$ along its diagonal, so the entry is $(-1)^{N-1}(-t)^{N-1}=t^{N-1}$. Therefore $\det(z-H)=t^N U_N(x)$, at eigenvalues too. For $N=0$ both sides are $1$.

In the code $N=n+1$; `htri` and `hd` establish the triangular shape and the diagonal, and `hadj` evaluates the adjugate entry.

```lean
/-- For nonzero hopping `t`, the secular determinant of the open chain of `N` sites is
`det (z - H) = t^N U_N(z/(2t))`. -/
theorem det_secular {t : ℂ} (ht : t ≠ 0) (z : ℂ) (N : ℕ) :
    (secular t z N).det = t ^ N * chebU (z / (2 * t)) N := by
  obtain ⟨x, rfl⟩ : ∃ x, z = 2 * t * x := ⟨z / (2 * t), by field_simp⟩
  rw [mul_div_cancel_left₀ x (mul_ne_zero two_ne_zero ht)]
  cases N with
  | zero => simp [chebU_zero]
  | succ n =>
    set A := secular t (2 * t * x) (n + 1) with hA
    have e : A.det • profile x (n + 1) = (t * chebU x (n + 1 : ℕ)) • A.adjugate := by
      calc A.det • profile x (n + 1) = A.adjugate * A * profile x (n + 1) := by
            rw [Matrix.adjugate_mul, Matrix.smul_mul, Matrix.one_mul]
        _ = _ := by
            rw [Matrix.mul_assoc, hA, secular_mul_profile, Matrix.mul_smul, Matrix.mul_one]
    have hP : profile x (n + 1) (Fin.last n) 0 = 1 := by
      simp [profile, chebU_zero]
    -- the corner minor is triangular with diagonal entries -t
    have htri : (A.submatrix Fin.succ Fin.castSucc).BlockTriangular id := by
      intro i j hij
      have h : j.val < i.val := hij
      have e1 : i.succ.val = i.val + 1 := rfl
      have e2 : j.castSucc.val = j.val := rfl
      rw [Matrix.submatrix_apply, hA, secular_apply, if_neg, if_neg] <;> omega
    have hd : ∀ i : Fin n, A.submatrix Fin.succ Fin.castSucc i i = -t := by
      intro i
      have e1 : i.succ.val = i.val + 1 := rfl
      have e2 : i.castSucc.val = i.val := rfl
      rw [Matrix.submatrix_apply, hA, secular_apply, if_neg, if_pos] <;> omega
    have hadj : A.adjugate (Fin.last n) 0 = t ^ n := by
      have v0 : (0 : Fin (n + 1)).val = 0 := rfl
      have vn : (Fin.last n).val = n := rfl
      rw [Matrix.adjugate_fin_succ_eq_det_submatrix, Fin.succAbove_zero, Fin.succAbove_last,
        Matrix.det_of_isUpperTriangular htri, Finset.prod_congr rfl fun i _ => hd i,
        Finset.prod_const, Finset.card_univ, Fintype.card_fin, v0, vn, zero_add,
        ← mul_pow, neg_one_mul, neg_neg]
    have e' := congrFun (congrFun e (Fin.last n)) 0
    rw [Matrix.smul_apply, Matrix.smul_apply, hP, hadj, smul_eq_mul, smul_eq_mul,
      mul_one] at e'
    rw [e']
    ring
```

Q: Now the Green's matrix. Is `⁻¹` the true inverse?

A: Yes, because `hdet` assumes $\det(z-H)\neq0$, meaning that $z$ is not an eigenvalue. Lean would assign the zero matrix to a singular one, and the end-to-end formula below would then read $0=1$. Multiplying $(z-H)P=t\,U_N\mathbb 1$ by $G$ from the left gives all entries at once:

$$t\,U_N(x)\,G_{jk}=U_{\min(j,k)}(x)\,U_{N-1-\max(j,k)}(x).$$

```lean
/-- For `t ≠ 0` and `det (z - H) ≠ 0`, every entry of the Green's matrix `G = (z - H)⁻¹` obeys
`t U_N G_jk = U_min(j,k) U_(N-1-max(j,k))` at `z/(2t)`, sites being counted from 0. -/
theorem green_entry {t : ℂ} (ht : t ≠ 0) (z : ℂ) (N : ℕ) (hdet : (secular t z N).det ≠ 0)
    (j k : Fin N) : t * chebU (z / (2 * t)) N * (secular t z N)⁻¹ j k =
      chebU (z / (2 * t)) (min (j.val : ℤ) k.val)
        * chebU (z / (2 * t)) (N - 1 - max (j.val : ℤ) k.val) := by
  obtain ⟨x, rfl⟩ : ∃ x, z = 2 * t * x := ⟨z / (2 * t), by field_simp⟩
  rw [mul_div_cancel_left₀ x (mul_ne_zero two_ne_zero ht)]
  have e : (t * chebU x N) • (secular t (2 * t * x) N)⁻¹ = profile x N := by
    calc (t * chebU x N) • (secular t (2 * t * x) N)⁻¹
        = (secular t (2 * t * x) N)⁻¹ * (secular t (2 * t * x) N * profile x N) := by
          rw [secular_mul_profile, Matrix.mul_smul, Matrix.mul_one]
      _ = profile x N := by
          rw [← Matrix.mul_assoc, Matrix.nonsing_inv_mul _ (isUnit_iff_ne_zero.mpr hdet),
            Matrix.one_mul]
  exact congrFun (congrFun e j) k
```

Q: I still want my corner entry as a quotient.

A: Set $j=k=0$, so that the right side is $U_0U_{N-1}=U_{N-1}$. The determinant formula shows $t\,U_N\neq0$, so you may divide. `green_first_site` states both facts for $n+1$ sites, which is how it encodes $N\ge1$. For one site it gives $1/z$, as it should.

```lean
/-- For a chain of `n + 1` sites with `t ≠ 0` and `det (z - H) ≠ 0`, the number `t U_(n+1)` is
nonzero and the Green's function of the first site is `U_n / (t U_(n+1))`, both at `z/(2t)`. -/
theorem green_first_site {t : ℂ} (ht : t ≠ 0) (z : ℂ) (n : ℕ)
    (hdet : (secular t z (n + 1)).det ≠ 0) :
    t * chebU (z / (2 * t)) (n + 1 : ℕ) ≠ 0 ∧ (secular t z (n + 1))⁻¹ 0 0 =
      chebU (z / (2 * t)) n / (t * chebU (z / (2 * t)) (n + 1 : ℕ)) := by
  have hU : t * chebU (z / (2 * t)) (n + 1 : ℕ) ≠ 0 := by
    have h := hdet
    rw [det_secular ht] at h
    exact mul_ne_zero ht (right_ne_zero_of_mul h)
  refine ⟨hU, ?_⟩
  have h := green_entry ht z (n + 1) hdet 0 0
  have v0 : (0 : Fin (n + 1)).val = 0 := rfl
  rw [v0, Nat.cast_zero, min_self, max_self, chebU_zero, one_mul,
    show ((n + 1 : ℕ) : ℤ) - 1 - 0 = n by push_cast; ring] at h
  rw [eq_div_iff hU, mul_comm]
  exact h
```

Between the two ends, $j=0$ and $k=N-1$, the right side is $U_0U_0=1$, so $G_{0,N-1}=1/(t\,U_N)$.

```lean
/-- For a chain of `n + 1` sites with `t ≠ 0` and `det (z - H) ≠ 0`, the Green's function between
the two ends is the reciprocal of `t U_(n+1)(z/(2t))`. -/
theorem green_end_to_end {t : ℂ} (ht : t ≠ 0) (z : ℂ) (n : ℕ)
    (hdet : (secular t z (n + 1)).det ≠ 0) :
    t * chebU (z / (2 * t)) (n + 1 : ℕ) * (secular t z (n + 1))⁻¹ 0 (Fin.last n) = 1 := by
  rw [green_entry ht z (n + 1) hdet 0 (Fin.last n)]
  simp [chebU_zero]
```

Q: Do the poles sit where standing waves say they should?

A: Yes. Put $z=2t\cos\theta$ and use $U_N(\cos\theta)\sin\theta=\sin((N+1)\theta)$. If $\sin\theta\neq0$, the determinant vanishes exactly when $\sin((N+1)\theta)=0$, the condition for a sine wave with nodes at sites $-1$ and $N$. The restriction on $\theta$ matters: at $\theta=0$ the right-hand sine vanishes for every $N$, yet the determinant is $t^N(N+1)$.

```lean
/-- For `t ≠ 0` and `sin θ ≠ 0`, the secular determinant vanishes at `z = 2t cos θ` exactly when
`sin ((N+1)θ) = 0`. -/
theorem quantization {t θ : ℂ} (ht : t ≠ 0) (hθ : Complex.sin θ ≠ 0) (N : ℕ) :
    (secular t (2 * t * Complex.cos θ) N).det = 0 ↔ Complex.sin ((N + 1) * θ) = 0 := by
  have h := Chebyshev.U_complex_cos θ (N : ℤ)
  rw [Int.cast_natCast] at h
  change chebU (Complex.cos θ) N * Complex.sin θ = _ at h
  rw [det_secular ht, mul_div_cancel_left₀ _ (mul_ne_zero two_ne_zero ht), ← h]
  simp [ht, hθ]

end

end OpenChainGreen
```

Q: What should I not read into this?

A: The chain is finite and uniform, with zero on-site energy. A common on-site energy is only a shift of $z$, but disorder or alternating hoppings change the problem. The semi-infinite lead, with its continuous spectrum, is not covered: the theorems treat finite $N$ and take no limit $N\to\infty$. The case $t=0$, where the sites decouple, is excluded because $x=z/(2t)$ loses its meaning. Your self-energy formula is also a separate step: what is proved here is the $G_{00}$ that goes into it.

```lean
#print axioms OpenChainGreen.det_secular
#print axioms OpenChainGreen.green_first_site
#print axioms OpenChainGreen.green_end_to_end
#print axioms OpenChainGreen.quantization
```

```
'OpenChainGreen.det_secular' depends on axioms: [propext, Classical.choice, Quot.sound]
'OpenChainGreen.green_first_site' depends on axioms: [propext, Classical.choice, Quot.sound]
'OpenChainGreen.green_end_to_end' depends on axioms: [propext, Classical.choice, Quot.sound]
'OpenChainGreen.quantization' depends on axioms: [propext, Classical.choice, Quot.sound]
```
